import Mathlib

/-!
# Native-oxide delay and metal depth in a timed tantalum etch

A chlorine plasma etches tantalum covered by Ta₂O₅. Ions first remove the oxide, then the metal etches for the rest of the time. The premises are constant rates, a sharp interface, no reoxidation and an etch that outlasts the oxide.

The oxide has thickness ds and ns formula units per volume, and each ion removes ys formula units. The ion flux is js, so the oxide etches at the rate ys·js/ns and is gone after the delay ns·ds/(ys·js). The total etch time is ts.

The metal etch rate is rs, a depth per time. Where it is set by the ions, it is ws·js/ms, with ws the metal atoms removed per ion and ms the metal atoms per volume. The metal depth, zs in the last theorem, is measured from the original oxide–metal interface.
-/

open Real

namespace NativeOxideDelayAndMetalDepth

/-- The derivative of the metal depth with respect to the oxide thickness, at a fixed metal etch rate, is minus the ratio of the metal etch rate to the oxide etch rate. -/
theorem deriv_metal_depth_eq_neg_rate_ratio (ns ys js ds ts rs : ℝ) (hns : 0 < ns) (hys : 0 < ys) (hjs : 0 < js) (hds : 0 < ds)
    (hts : 0 < ts) (hrs : 0 < rs) :
    deriv (fun ds ↦ rs * (ts - ns * ds / (ys * js))) ds = (-rs) / (ys * js / ns) := by
  have hder : HasDerivAt (fun ds ↦ rs * (ts - ns * ds / (ys * js))) _ ds :=
    ((((hasDerivAt_id' _).const_mul ns).div_const (ys * js)).const_sub ts).const_mul rs
  rw [hder.deriv]
  field_simp

/-- With a metal etch rate proportional to the ion flux, the derivative of the metal depth with respect to the oxide thickness is −ws·ns/(ys·ms), in which the flux does not appear. -/
theorem deriv_metal_depth_of_fixed_yields (ns ms ys ws js ds ts : ℝ) (hns : 0 < ns) (hms : 0 < ms) (hys : 0 < ys) (hws : 0 < ws)
    (hjs : 0 < js) (hds : 0 < ds) (hts : 0 < ts) :
    deriv (fun ds ↦ ws * js / ms * (ts - ns * ds / (ys * js))) ds = (-ws) * ns / (ys * ms) := by
  have hder : HasDerivAt (fun ds ↦ ws * js / ms * (ts - ns * ds / (ys * js))) _ ds :=
    ((((hasDerivAt_id' _).const_mul ns).div_const (ys * js)).const_sub ts).const_mul (ws * js / ms)
  rw [hder.deriv]
  field_simp

/-- Doubling the ion flux at fixed yields gives twice the original metal depth plus ws·ns·ds/(ms·ys), which is the depth the metal would etch at its original rate during the original delay. -/
theorem metal_depth_of_doubled_flux (ns ms ys ws js ds ts zs : ℝ) (hns : 0 < ns) (hms : 0 < ms) (hys : 0 < ys) (hws : 0 < ws)
    (hjs : 0 < js) (hds : 0 < ds) (hts : 0 < ts)
    (ezs : zs = ws * js / ms * (ts - ns * ds / (ys * js))) :
    ws * (2 * js) / ms * (ts - ns * ds / (ys * (2 * js))) = 2 * zs + ws * ns * ds / (ms * ys) := by
  subst ezs
  field_simp
  ring

end NativeOxideDelayAndMetalDepth
